import Mathlib

/-!
# Bottom conditions for suppressor concentration profiles in a via

A cylindrical via of radius a and depth H is filled with electrolyte. The depth z runs from the mouth (z = 0) to the bottom (z = H). A suppressor moves by diffusion alone, with constant diffusivity D, in a fixed geometry. Its concentration C(z), averaged over the cross-section, equals C0 at the mouth. Where suppressor is present, the sidewall takes up the constant flux w (amount per area and time), so in the steady state d²C/dz² = 2w/(aD). The theorems evaluate three parabolic profiles, taken as given, at the bottom. An inert bottom takes up nothing; a consuming bottom takes up the flux s·w while supplied, s being the ratio of bottom to sidewall flux; at a depleted bottom the concentration is zero. The parameters a, D, w, C0, H and s are positive, and derivatives are taken with respect to z.
-/

open Real

namespace BottomConditionsForSuppressorConcentrationProfiles

/-- The profile for an inert bottom, C(z) = C0 − w(2Hz − z²)/(aD), has zero slope dC/dz at the bottom z = H. -/
theorem inert_bottom_profile_has_zero_slope_at_bottom (a D w C0 H : ℝ) (ha : 0 < a) (hD : 0 < D) (hw : 0 < w) (hC0 : 0 < C0) (hH : 0 < H) :
    deriv (fun z ↦ C0 - w * (2 * H * z - z ^ 2) / (a * D)) H = 0 := by
  have hder : HasDerivAt (fun z ↦ C0 - w * (2 * H * z - z ^ 2) / (a * D)) _ H :=
    (((((hasDerivAt_id' _).const_mul (2 * H)).fun_sub ((hasDerivAt_id' _).fun_pow 2)).const_mul w).div_const (a * D)).const_sub C0
  rw [hder.deriv]
  ring

/-- For the profile with a supplied, consuming bottom, C(z) = C0 − w(2Hz − z²)/(aD) − swz/D, the downward diffusive flux −D·dC/dz at z = H equals s·w. -/
theorem consuming_bottom_profile_delivers_flux_s_mul_w (a D w C0 H s : ℝ) (ha : 0 < a) (hD : 0 < D) (hw : 0 < w) (hC0 : 0 < C0) (hH : 0 < H)
    (hs : 0 < s) :
    (-D) * deriv (fun z ↦ C0 - w * (2 * H * z - z ^ 2) / (a * D) - s * w * z / D) H = s * w := by
  have hder : HasDerivAt (fun z ↦ C0 - w * (2 * H * z - z ^ 2) / (a * D) - s * w * z / D) _ H :=
    ((((((hasDerivAt_id' _).const_mul (2 * H)).fun_sub ((hasDerivAt_id' _).fun_pow 2)).const_mul w).div_const (a * D)).const_sub C0).fun_sub (((hasDerivAt_id' _).const_mul (s * w)).div_const D)
  rw [hder.deriv]
  field_simp
  ring

/-- The parabola for a depleted bottom, C(z) = C0 − (C0/H + wH/(aD))z + wz²/(aD), takes the value zero at z = H. -/
theorem depleted_bottom_profile_vanishes_at_bottom (a D w C0 H : ℝ) (ha : 0 < a) (hD : 0 < D) (hw : 0 < w) (hC0 : 0 < C0) (hH : 0 < H) :
    C0 - (C0 / H + w * H / (a * D)) * H + w * H ^ 2 / (a * D) = 0 := by
  field_simp
  ring

end BottomConditionsForSuppressorConcentrationProfiles
